import Mathlib

/-!
# Precursor coverage on a moving substrate in spatial atomic layer deposition

A substrate moves at constant speed Us through a precursor zone, entering empty; x is the distance from the entrance. Uptake is irreversible: an arriving molecule binds with probability s₀(1 − θ), where θ is the coverage. At uniform impingement flux F, the steady balance is Us·dθ/dx = kap·(1 − θ), with kap = s₀F/Nₛ and Nₛ the saturation uptake per area.

Alternatively, the precursor diffuses quasi-steadily, with coefficient D, across a gap of height h, from fixed number density n₀ to density n at the surface. Here z is the coverage and dd is the Damköhler number s₀·v_F·h/D, where v_F = √(k_B·T/(2πm)) for temperature T and molecular mass m. In units of s₀·n₀·v_F, the diffusive flux is (1 − n/n₀)/dd and the uptake rate is (1 − z)·n/n₀.
-/

open Real

namespace PrecursorCoverageOnAMovingSubstrate

/-- For the coverage profile θ(x) = 1 − exp(−kap·x/Us), the product Us·dθ/dx equals kap times the vacant fraction exp(−kap·x/Us). -/
theorem exponential_coverage_satisfies_uptake_balance (x kap Us : ℝ) (hx : 0 < x) (hkap : 0 < kap) (hUs : 0 < Us) :
    Us * deriv (fun x ↦ 1 - exp ((-kap) * x / Us)) x = kap * exp ((-kap) * x / Us) := by
  have hder : HasDerivAt (fun x ↦ 1 - exp ((-kap) * x / Us)) _ x :=
    (((hasDerivAt_id' _).const_mul (-kap)).div_const Us).exp.const_sub 1
  rw [hder.deriv]
  field_simp

/-- With the surface density given by n/n₀ = 1/(1 + dd·(1 − z)), the diffusive flux across the gap equals the uptake rate (1 − z)/(1 + dd·(1 − z)), both in units of s₀·n₀·v_F. -/
theorem diffusive_flux_equals_uptake_rate (dd z : ℝ) (hdd : 0 < dd) (hz : 0 < z) (hne : 1 + dd * (1 - z) ≠ 0) :
    (1 - 1 / (1 + dd * (1 - z))) / dd = (1 - z) / (1 + dd * (1 - z)) := by
  field_simp
  ring

/-- For positive coverage z ≠ 1, the derivative of ln(1/(1 − z)) + dd·z with respect to z is (1 + dd·(1 − z))/(1 − z), the reciprocal of the dimensionless uptake rate for supply across the gap. -/
theorem antiderivative_of_reciprocal_gap_uptake_rate (dd z : ℝ) (hdd : 0 < dd) (hz : 0 < z) (hne : 1 - z ≠ 0) :
    deriv (fun z ↦ log (1 / (1 - z)) + dd * z) z = (1 + dd * (1 - z)) / (1 - z) := by
  have hder : HasDerivAt (fun z ↦ log (1 / (1 - z)) + dd * z) _ z :=
    (((hasDerivAt_const _ 1).fun_div ((hasDerivAt_id' _).const_sub 1) hne).log (by positivity)).fun_add ((hasDerivAt_id' _).const_mul dd)
  rw [hder.deriv]
  field_simp
  ring

end PrecursorCoverageOnAMovingSubstrate
